import Mathlib

/-!
# Strain relief by misfit dislocations in a linearly graded SiGe buffer on Ge

A SiGe buffer of thickness h lies on relaxed, unstrained Ge (001). If coherent, it would have the in-plane tensile strain gz at height z. Two equal orthogonal arrays of misfit dislocations fill the zone from z = 0 up to the block height a with uniform density; above it there are none. Each line costs the energy W per unit length and has the relieving in-plane Burgers component b.

In the elastic energy density, x is the in-plane strain, c is C₁₁ and d is C₁₂; M = c + d − 2d²/c. The relieved length s is the total strain relieved by the dislocations, divided by g. The length w is √(2W/(Mbg)). The reduced energy is the energy per unit area divided by Mg², equal to (h − s)³/3 + w²s + s(a − s)²/3.
-/

open Real

namespace StrainReliefByMisfitDislocationsIn

/-- For equal in-plane strains x and the normal strain −2dx/c, the elastic energy density of a cubic (001) layer without shear is (c + d − 2d²/c)x². -/
theorem biaxial_elastic_energy_density (x c d : ℝ) (hx : 0 < x) (hc : 0 < c) (hd : 0 < d) :
    c * (2 * x ^ 2 + ((-2) * d * x / c) ^ 2) / 2 + d * (x ^ 2 + 2 * x * ((-2) * d * x / c)) = (c + d - 2 * d ^ 2 / c) * x ^ 2 := by
  field_simp
  ring

/-- With the block height fixed at h − w, the derivative of the reduced energy with respect to the relieved length s is zero at s = h − w. -/
theorem energy_stationary_for_block_below_cap (h w : ℝ) (hh : 0 < h) (hw : 0 < w) :
    deriv (fun s ↦ (h - s) ^ 3 / 3 + w ^ 2 * s + s * (h - w - s) ^ 2 / 3) (h - w) = 0 := by
  have hder : HasDerivAt (fun s ↦ (h - s) ^ 3 / 3 + w ^ 2 * s + s * (h - w - s) ^ 2 / 3) _ (h - w) :=
    (((((hasDerivAt_id' _).const_sub h).fun_pow 3).div_const 3).fun_add ((hasDerivAt_id' _).const_mul (w ^ 2))).fun_add (((hasDerivAt_id' _).fun_mul (((hasDerivAt_id' _).const_sub (h - w)).fun_pow 2)).div_const 3)
  rw [hder.deriv]
  ring

/-- When the block height and the relieved length are both h − w, the reduced energy is w²h − 2w³/3. -/
theorem energy_of_relaxed_block_with_cap (h w : ℝ) (hh : 0 < h) (hw : 0 < w) :
    (h - (h - w)) ^ 3 / 3 + w ^ 2 * (h - w) = w ^ 2 * h - 2 * w ^ 3 / 3 := by
  ring

/-- With dislocations spread uniformly up to the surface (block height h), the derivative of the reduced energy with respect to the relieved length s is zero at s = h − 3w²/(2h). -/
theorem energy_stationary_for_block_up_to_surface (h w : ℝ) (hh : 0 < h) (hw : 0 < w) :
    deriv (fun s ↦ (h - s) ^ 3 / 3 + w ^ 2 * s + s * (h - s) ^ 2 / 3) (h - 3 * w ^ 2 / (2 * h)) = 0 := by
  have hder : HasDerivAt (fun s ↦ (h - s) ^ 3 / 3 + w ^ 2 * s + s * (h - s) ^ 2 / 3) _ (h - 3 * w ^ 2 / (2 * h)) :=
    (((((hasDerivAt_id' _).const_sub h).fun_pow 3).div_const 3).fun_add ((hasDerivAt_id' _).const_mul (w ^ 2))).fun_add (((hasDerivAt_id' _).fun_mul (((hasDerivAt_id' _).const_sub h).fun_pow 2)).div_const 3)
  rw [hder.deriv]
  grind

/-- With dislocations spread uniformly up to the surface and the relieved length h − 3w²/(2h), the reduced energy is w²h − 3w⁴/(4h). -/
theorem stationary_energy_for_block_up_to_surface (h w : ℝ) (hh : 0 < h) (hw : 0 < w) :
    (h - (h - 3 * w ^ 2 / (2 * h))) ^ 3 / 3 + w ^ 2 * (h - 3 * w ^ 2 / (2 * h)) + (h - 3 * w ^ 2 / (2 * h)) * (h - (h - 3 * w ^ 2 / (2 * h))) ^ 2 / 3 = w ^ 2 * h - 3 * w ^ 4 / (4 * h) := by
  field_simp
  ring

end StrainReliefByMisfitDislocationsIn
